import Mathlib

/-!
# Worst-case distance of a ring-oscillator period with correlated thresholds

The period of a ring oscillator is modelled as linear in the NMOS threshold and the PMOS threshold magnitude, which are jointly Gaussian with correlation k. The period rises with both and must stay below a limit. Let a and b be the period's derivatives with respect to the NMOS and PMOS threshold magnitudes, each times that threshold's standard deviation. Then r = b/a, and the period's variance is a²(1 + 2kr + r²).

Let μ be the margin between limit and mean period, divided by a. The worst-case distance β is the same margin divided by the period's standard deviation, so β/μ = 1/√(1 + 2kr + r²). At the most probable point on the limit, the PMOS threshold magnitude is shifted from its mean by z standard deviations, with z/μ = (r + k)/(1 + 2kr + r²). The symbol d stands for 1 + k.
-/

open Real

namespace WorstCaseDistanceOfARing

/-- For positive correlation k, the derivative of β/μ with respect to r at r = 0 is −k. -/
theorem deriv_worst_case_distance_at_zero_sensitivity_ratio (k : ℝ) (hk : 0 < k) (hne : √(1 + 2 * k * 0 + 0 ^ 2) ≠ 0) :
    deriv (fun r ↦ 1 / √(1 + 2 * k * r + r ^ 2)) 0 = -k := by
  have hder : HasDerivAt (fun r ↦ 1 / √(1 + 2 * k * r + r ^ 2)) _ 0 :=
    (hasDerivAt_const _ 1).fun_div (((((hasDerivAt_id' _).const_mul (2 * k)).const_add 1).fun_add ((hasDerivAt_id' _).fun_pow 2)).sqrt (by positivity)) (by positivity)
  rw [hder.deriv]
  norm_num

/-- For positive correlation k, the derivative of the scaled PMOS threshold shift z/μ with respect to r at r = 0 is 1 − 2k². -/
theorem deriv_pmos_shift_at_zero_sensitivity_ratio (k : ℝ) (hk : 0 < k) (hne : 1 + 2 * k * 0 + 0 ^ 2 ≠ 0) :
    deriv (fun r ↦ (r + k) / (1 + 2 * k * r + r ^ 2)) 0 = 1 - 2 * k ^ 2 := by
  have hder : HasDerivAt (fun r ↦ (r + k) / (1 + 2 * k * r + r ^ 2)) _ 0 :=
    ((hasDerivAt_id' _).add_const k).fun_div ((((hasDerivAt_id' _).const_mul (2 * k)).const_add 1).fun_add ((hasDerivAt_id' _).fun_pow 2)) (by positivity)
  rw [hder.deriv]
  ring

/-- For fixed r > 0, the derivative of β/μ with respect to the correlation k at k = 0 is −r/(1 + r²)^(3/2). -/
theorem deriv_worst_case_distance_at_zero_correlation (r : ℝ) (hr : 0 < r) (hne : √(1 + 2 * 0 * r + r ^ 2) ≠ 0) :
    deriv (fun k ↦ 1 / √(1 + 2 * k * r + r ^ 2)) 0 = (-r) / (√(1 + r ^ 2)) ^ 3 := by
  have hder : HasDerivAt (fun k ↦ 1 / √(1 + 2 * k * r + r ^ 2)) _ 0 :=
    (hasDerivAt_const _ 1).fun_div ((((((hasDerivAt_id' _).const_mul 2).mul_const r).const_add 1).add_const (r ^ 2)).sqrt (by positivity)) (by positivity)
  rw [hder.deriv]
  ring

/-- With the correlation written as d − 1, the period's variance in units of a² equals 2r times the sum of d and (1 − r)²/(2r), for positive r and d. -/
theorem period_variance_in_terms_of_distance_from_anticorrelation (r d : ℝ) (hr : 0 < r) (hd : 0 < d) :
    1 + 2 * (d - 1) * r + r ^ 2 = 2 * r * (d + (1 - r) ^ 2 / (2 * r)) := by
  field_simp
  ring

end WorstCaseDistanceOfARing
